import Mathlib

/-!
# Coefficients of the Gear-2 formula with a constant step ratio for a leaking bit line

A floating bit line, modelled as a capacitor with a linear leak, obeys dV/dt = f(V) = −V/τ with time constant τ. It is integrated by the second-order Gear formula (BDF2) with time steps hₙ in a constant ratio r = hₙ/hₙ₋₁ > 0:

Vₙ − Vₙ₋₁ = qs·(Vₙ₋₁ − Vₙ₋₂) + bs·hₙ·f(Vₙ).

The theorems take the coefficients qs = r²/(1 + 2r) and bs = (1 + r)/(1 + 2r) as hypotheses. Here qs is the parasitic root. Without leakage, an offset in the newer starting voltage is amplified after j steps by Aⱼ = 1 + qs + … + qsʲ. Where it converges, the series Σ Aⱼxʲ equals 1/((1 − x)(1 − qs·x)). For r > 1, its value at x = 1/r, times bs·hₙ/τ, bounds the fraction of the error that leakage removes by step n, provided this bound is below 1.
-/

open Real

namespace CoefficientsOfTheGearFormulaWith

/-- For a positive step ratio r, the coefficient bs of hₙ·f(Vₙ) in the Gear formula equals 1 − qs/r, where qs is the parasitic root. -/
theorem slope_coefficient_eq_one_sub_parasitic_root_div_ratio (r bs qs : ℝ) (hr : 0 < r) (ebs : bs = (1 + r) / (1 + 2 * r))
    (eqs : qs = r ^ 2 / (1 + 2 * r)) :
    bs = 1 - qs / r := by
  subst eqs ebs
  field_simp
  ring

/-- For a positive step ratio r, the parasitic root qs = r²/(1 + 2r) equals r/(2 + 1/r). -/
theorem parasitic_root_eq_ratio_div_two_add_inverse_ratio (r qs : ℝ) (hr : 0 < r) (eqs : qs = r ^ 2 / (1 + 2 * r)) :
    qs = r / (2 + 1 / r) := by
  subst eqs
  field_simp
  ring

/-- For a positive step ratio r and nonzero denominators, the coefficient bs/((1 − 1/r)(1 − qs/r)) of hₙ/τ in the leakage bound equals r/(r − 1). -/
theorem leakage_bound_coefficient_eq_ratio_div_ratio_sub_one (r bs qs : ℝ) (hr : 0 < r) (hne : (1 - 1 / r) * (1 - qs / r) ≠ 0) (hne1 : r - 1 ≠ 0)
    (ebs : bs = (1 + r) / (1 + 2 * r)) (eqs : qs = r ^ 2 / (1 + 2 * r)) :
    bs / ((1 - 1 / r) * (1 - qs / r)) = r / (r - 1) := by
  subst eqs ebs
  grind

end CoefficientsOfTheGearFormulaWith
